import Mathlib

/-!
# Chemical potentials of iron and manganese in a dilute Fe–Mn–C solution

A single phase of an Fe–Mn–C alloy, ferrite or austenite, contains nF moles of iron, nX moles of manganese and nC moles of carbon. Iron and manganese are the substitutional atoms, and they mix ideally; carbon is dilute. The constants gF, gX and gC are the molar Gibbs energy parameters of iron, manganese and carbon in this phase, and th is RT, the gas constant times the temperature. All seven quantities are taken as positive. The Gibbs energy of the phase is

nF·gF + nX·gX + nC·gC + th·[nF·ln(nF/(nF + nX)) + nX·ln(nX/(nF + nX)) + nC·ln(nC/(nF + nX)) − nC].

The chemical potential of a component is the derivative of this energy with respect to the amount of that component, with the other amounts and the temperature held fixed.
-/

open Real

namespace ChemicalPotentialsOfIronAndManganese

/-- The chemical potential of iron is gF plus RT times the logarithm of iron's fraction among the substitutional atoms, minus RT times the number of carbon atoms per substitutional atom. -/
theorem iron_chemical_potential (nF nX nC gF gX gC th : ℝ) (hnF : 0 < nF) (hnX : 0 < nX) (hnC : 0 < nC) (hgF : 0 < gF)
    (hgX : 0 < gX) (hgC : 0 < gC) (hth : 0 < th) :
    deriv (fun nF ↦ nF * gF + nX * gX + nC * gC + th * (nF * log (nF / (nF + nX)) + nX * log (nX / (nF + nX)) + nC * log (nC / (nF + nX)) - nC)) nF = gF + th * log (nF / (nF + nX)) - th * nC / (nF + nX) := by
  have hder : HasDerivAt (fun nF ↦ nF * gF + nX * gX + nC * gC + th * (nF * log (nF / (nF + nX)) + nX * log (nX / (nF + nX)) + nC * log (nC / (nF + nX)) - nC)) _ nF :=
    ((((hasDerivAt_id' _).mul_const gF).add_const (nX * gX)).add_const (nC * gC)).fun_add ((((((hasDerivAt_id' _).fun_mul (((hasDerivAt_id' _).fun_div ((hasDerivAt_id' _).add_const nX) (by positivity)).log (by positivity))).fun_add ((((hasDerivAt_const _ nX).fun_div ((hasDerivAt_id' _).add_const nX) (by positivity)).log (by positivity)).const_mul nX)).fun_add ((((hasDerivAt_const _ nC).fun_div ((hasDerivAt_id' _).add_const nX) (by positivity)).log (by positivity)).const_mul nC)).sub_const nC).const_mul th)
  rw [hder.deriv]
  field_simp
  ring

/-- The chemical potential of manganese is gX plus RT times the logarithm of manganese's fraction among the substitutional atoms, minus RT times the number of carbon atoms per substitutional atom. -/
theorem manganese_chemical_potential (nF nX nC gF gX gC th : ℝ) (hnF : 0 < nF) (hnX : 0 < nX) (hnC : 0 < nC) (hgF : 0 < gF)
    (hgX : 0 < gX) (hgC : 0 < gC) (hth : 0 < th) :
    deriv (fun nX ↦ nF * gF + nX * gX + nC * gC + th * (nF * log (nF / (nF + nX)) + nX * log (nX / (nF + nX)) + nC * log (nC / (nF + nX)) - nC)) nX = gX + th * log (nX / (nF + nX)) - th * nC / (nF + nX) := by
  have hder : HasDerivAt (fun nX ↦ nF * gF + nX * gX + nC * gC + th * (nF * log (nF / (nF + nX)) + nX * log (nX / (nF + nX)) + nC * log (nC / (nF + nX)) - nC)) _ nX :=
    ((((hasDerivAt_id' _).mul_const gX).const_add (nF * gF)).add_const (nC * gC)).fun_add ((((((((hasDerivAt_const _ nF).fun_div ((hasDerivAt_id' _).const_add nF) (by positivity)).log (by positivity)).const_mul nF).fun_add ((hasDerivAt_id' _).fun_mul (((hasDerivAt_id' _).fun_div ((hasDerivAt_id' _).const_add nF) (by positivity)).log (by positivity)))).fun_add ((((hasDerivAt_const _ nC).fun_div ((hasDerivAt_id' _).const_add nF) (by positivity)).log (by positivity)).const_mul nC)).sub_const nC).const_mul th)
  rw [hder.deriv]
  field_simp
  ring

end ChemicalPotentialsOfIronAndManganese
